import Mathlib

/-!
# Electron–ion recombination: inward electron flux and afterglow decay

An electron is captured by a positive molecular ion, which then breaks into neutral fragments. The electron has mass m and, far from the ion, wave number k; hb is the reduced Planck constant ħ. Its radial wave is normalised to a delta function in energy. At large distance this wave oscillates with an amplitude A given by A² = 2m/(πħ²k), and its inward part has amplitude A/2 and speed ħk/m.

In the afterglow of a uniform plasma with one kind of positive ion and no negative ions, electrons and ions have the same number density. Recombination is the only loss, there is no source, and the electron temperature is constant. Here t is the time since the power was switched off, n1 the electron density at t = 0, and a1 the constant recombination rate coefficient.
-/

open Real

namespace ElectronIonRecombinationInwardElectronFlux

/-- The inward flux (A²/4)(ħk/m) of a radial wave with A² = 2m/(πħ²k) equals 1/(2πħ). -/
theorem inward_flux_of_energy_normalised_wave (k m hb : ℝ) (hk : 0 < k) (hm : 0 < m) (hhb : 0 < hb) :
    2 * m / (π * hb ^ 2 * k) / 4 * hb * k / m = 1 / (2 * π * hb) := by
  field_simp
  ring

/-- The electron density n(t) = n1/(1 + a1·n1·t) satisfies the recombination equation dn/dt = −a1·n² at every time t > 0. -/
theorem afterglow_density_satisfies_recombination_equation (t n1 a1 : ℝ) (ht : 0 < t) (hn1 : 0 < n1) (ha1 : 0 < a1) :
    deriv (fun t ↦ n1 / (1 + a1 * n1 * t)) t = (-a1) * (n1 / (1 + a1 * n1 * t)) ^ 2 := by
  have hder : HasDerivAt (fun t ↦ n1 / (1 + a1 * n1 * t)) _ t :=
    (hasDerivAt_const _ n1).fun_div (((hasDerivAt_id' _).const_mul (a1 * n1)).const_add 1) (by positivity)
  rw [hder.deriv]
  field_simp
  ring

end ElectronIonRecombinationInwardElectronFlux
